import Mathlib

/-!
# Interface phonon modes of a semiconductor–interlayer–oxide stack

An interlayer of thickness t lies between a semiconductor and an oxide, both treated as half-spaces. The media are isotropic and local, without damping or free interface charge, and the fields are electrostatic. Interface modes with in-plane wave number q > 0 satisfy (ei + es)(ei + eh) = (ei − es)(ei − eh)·exp(−2qt), or equivalently th·(ei² + es·eh) + ei·(es + eh) = 0, with th = tanh(qt). Here es, ei and eh are the relative permittivities of semiconductor, interlayer and oxide.

For a single-oscillator permittivity, w is the angular frequency of the mode, wT the transverse optical angular frequency, e0 the static permittivity and einf the permittivity far above wT. Written as fractions, the interlayer and oxide permittivities are ei = ni/di and eh = nh/dh.
-/

open Real

namespace InterfacePhononModesOfASemiconductor

/-- For positive permittivities, the left side minus the right side of the mode condition at t = 0 equals 2·ei·(es + eh). -/
theorem mode_condition_difference_at_zero_thickness (es ei eh : ℝ) (hes : 0 < es) (hei : 0 < ei) (heh : 0 < eh) :
    (ei + es) * (ei + eh) - (ei - es) * (ei - eh) = 2 * ei * (es + eh) := by
  ring

/-- Away from the transverse optical frequency, the single-oscillator permittivity, written as einf plus a resonant term, equals a single fraction in the squared frequencies. -/
theorem oscillator_permittivity_as_single_fraction (w wT e0 einf : ℝ) (hw : 0 < w) (hwT : 0 < wT) (he0 : 0 < e0) (heinf : 0 < einf)
    (hne : wT ^ 2 - w ^ 2 ≠ 0) (hne1 : w ^ 2 - wT ^ 2 ≠ 0) :
    einf + (e0 - einf) * wT ^ 2 / (wT ^ 2 - w ^ 2) = (einf * w ^ 2 - e0 * wT ^ 2) / (w ^ 2 - wT ^ 2) := by
  field_simp
  ring

/-- For positive numerators and denominators of the permittivities, multiplying the left side of the tanh form of the mode condition by di²·dh gives an expression without fractions. -/
theorem mode_condition_cleared_of_denominators (es ni di nh dh th : ℝ) (hes : 0 < es) (hni : 0 < ni) (hdi : 0 < di) (hnh : 0 < nh)
    (hdh : 0 < dh) (hth : 0 < th) :
    di ^ 2 * dh * (th * ((ni / di) ^ 2 + es * nh / dh) + ni / di * (es + nh / dh)) = th * (ni ^ 2 * dh + es * nh * di ^ 2) + ni * di * (es * dh + nh) := by
  field_simp

/-- With th set to 1, the fraction-free expression is the product of a factor for the semiconductor–interlayer interface, ni + es·di, and a factor for the interlayer–oxide interface, ni·dh + nh·di. The numerators and denominators are taken as positive. -/
theorem cleared_mode_condition_factorises_at_unit_tanh (es ni di nh dh : ℝ) (hes : 0 < es) (hni : 0 < ni) (hdi : 0 < di) (hnh : 0 < nh)
    (hdh : 0 < dh) :
    ni ^ 2 * dh + es * nh * di ^ 2 + ni * di * (es * dh + nh) = (ni + es * di) * (ni * dh + nh * di) := by
  ring

end InterfacePhononModesOfASemiconductor
